import Mathlib

/-!
# Barrier field and gate tunnelling in an AlGaN/GaN structure

A metal gate at voltage Vq lies on a laterally uniform, charge-free AlGaN barrier of thickness dq and permittivity e1 on GaN. The interface carries polarisation charge sq per unit area and a zero-thickness electron gas of sheet number density x, connected to a grounded source. With no net charge below the interface, Gauss's law gives the barrier field Fq = (sq − qs·x)/e1, directed towards the gate; qs is the positive elementary charge. Ph is the Schottky barrier energy and dEq the downward conduction-band step into GaN. Energies are measured from the source Fermi level.

Gate leakage is elastic WKB tunnelling at zero temperature, conserving transverse momentum, without image force. Its density is approximately proportional to Fq²·exp(−Bs/Fq) (Fowler–Nordheim law), where Bs = 4√(2·mq)·Ph^(3/2)/(3·hb·qs), mq is the effective mass and hb the reduced Planck constant.
-/

open Real

namespace BarrierFieldAndGateTunnellingIn

/-- With the barrier field from Gauss's law, the conduction-band edge on the GaN side of the interface, −qs·Vq + Ph − dEq − qs·dq·(sq − qs·x)/e1, equals qs·(V_T − Vq) + qs²·x·dq/e1. Here V_T stands for the threshold voltage (Ph − dEq)/qs − sq·dq/e1. -/
theorem interface_band_edge_in_terms_of_threshold_voltage (qs Ph x e1 dq sq dEq Vq : ℝ) (hqs : 0 < qs) (hPh : 0 < Ph) (hx : 0 < x) (he1 : 0 < e1)
    (hdq : 0 < dq) (hsq : 0 < sq) (hdEq : 0 < dEq) :
    (-qs) * Vq + Ph - dEq - qs * dq * (sq - qs * x) / e1 = qs * ((Ph - dEq) / qs - sq * dq / e1 - Vq) + qs ^ 2 * x * dq / e1 := by
  field_simp
  ring

/-- The current per transverse mode and unit energy, 2·qs/(2π·hb) with spin included, times the number of transverse modes per unit area and unit transverse energy, mq/(2π·hb²), equals qs·mq/(2π²·hb³), the prefactor of the tunnelling current integral. -/
theorem tunnelling_prefactor_from_mode_current_and_mode_density (qs mq hb : ℝ) (hqs : 0 < qs) (hmq : 0 < mq) (hhb : 0 < hb) :
    2 * qs / (2 * π * hb) * (mq / (2 * π * hb ^ 2)) = qs * mq / (2 * π ^ 2 * hb ^ 3) := by
  ring

/-- For positive Fq and Bs, the field Fq times the derivative with respect to Fq of the logarithm of the Fowler–Nordheim factor Fq²·exp(−Bs/Fq) equals 2 + Bs/Fq. -/
theorem fowler_nordheim_logarithmic_field_sensitivity (Fq Bs : ℝ) (hFq : 0 < Fq) (hBs : 0 < Bs) :
    Fq * deriv (fun Fq ↦ log (Fq ^ 2 * exp ((-Bs) / Fq))) Fq = 2 + Bs / Fq := by
  have hder : HasDerivAt (fun Fq ↦ log (Fq ^ 2 * exp ((-Bs) / Fq))) _ Fq :=
    (((hasDerivAt_id' _).fun_pow 2).fun_mul ((hasDerivAt_const _ (-Bs)).fun_div (hasDerivAt_id' _) (by positivity)).exp).log (by positivity)
  rw [hder.deriv]
  field_simp
  ring

end BarrierFieldAndGateTunnellingIn
